import Mathlib

/-!
# Formation entropy and enthalpy of a vacancy with T² and T³ anharmonic terms

A vacancy in an fcc crystal such as copper alters the vibrations of its nearest neighbours. The modes are classical, independent and weakly anharmonic, with potential constants that do not depend on temperature at the fixed pressure. The free energy of formation of the vacancy, cut after the third power of the temperature th, is gs = hs − th·ss − A2·th² − B3·th³. Here hs is the static formation energy and ss the harmonic formation entropy. The anharmonic coefficients are A2 and B3, so that −A2 multiplies th² and −B3 multiplies th³ in gs. The quantities hs, ss, A2, B3 and th are taken as positive.
-/

open Real

namespace FormationEntropyAndEnthalpyOfA

/-- The formation entropy, which is minus the temperature derivative of the free energy of formation, equals ss + 2·A2·th + 3·B3·th². -/
theorem formation_entropy_from_free_energy (hs ss A2 B3 th : ℝ) (hhs : 0 < hs) (hss : 0 < ss) (hA2 : 0 < A2) (hB3 : 0 < B3)
    (hth : 0 < th) :
    -deriv (fun th ↦ hs - th * ss - A2 * th ^ 2 - B3 * th ^ 3) th = ss + 2 * A2 * th + 3 * B3 * th ^ 2 := by
  have hder : HasDerivAt (fun th ↦ hs - th * ss - A2 * th ^ 2 - B3 * th ^ 3) _ th :=
    ((((hasDerivAt_id' _).mul_const ss).const_sub hs).fun_sub (((hasDerivAt_id' _).fun_pow 2).const_mul A2)).fun_sub (((hasDerivAt_id' _).fun_pow 3).const_mul B3)
  rw [hder.deriv]
  ring

/-- The formation enthalpy, which is the free energy of formation minus the temperature times its temperature derivative, equals hs + A2·th² + 2·B3·th³. -/
theorem formation_enthalpy_from_free_energy (hs ss A2 B3 th gs : ℝ) (hhs : 0 < hs) (hss : 0 < ss) (hA2 : 0 < A2) (hB3 : 0 < B3)
    (hth : 0 < th) (egs : gs = hs - th * ss - A2 * th ^ 2 - B3 * th ^ 3) :
    gs - th * deriv (fun th ↦ hs - th * ss - A2 * th ^ 2 - B3 * th ^ 3) th = hs + A2 * th ^ 2 + 2 * B3 * th ^ 3 := by
  subst egs
  have hder : HasDerivAt (fun th ↦ hs - th * ss - A2 * th ^ 2 - B3 * th ^ 3) _ th :=
    ((((hasDerivAt_id' _).mul_const ss).const_sub hs).fun_sub (((hasDerivAt_id' _).fun_pow 2).const_mul A2)).fun_sub (((hasDerivAt_id' _).fun_pow 3).const_mul B3)
  rw [hder.deriv]
  ring

end FormationEntropyAndEnthalpyOfA
